import Mathlib

/-!
# Potential parameters and the screened overlap in the LMTO method

In the linear muffin-tin orbital (LMTO) method with the atomic-sphere approximation, a sphere's normalised radial solution is linearised as φ+εφ̇. Here φ and its energy derivative φ̇ are taken at a reference energy E_ν, and ep is ε=E−E_ν. K and J are the irregular and regular radial solutions of Laplace's equation, and W{f,g}=s²(fg′−f′g) is the Wronskian at the sphere radius s.

In one channel, ka=W{K,φ}, kb=W{K,φ̇}, ja=W{J,φ} and jb=W{J,φ̇}. The potential function is P=(ka+ep·kb)/(ja+ep·jb), and the potential parameters are C=E_ν−ka/kb, γ=jb/kb and Δ=(ja·kb−jb·ka)/kb².

Screening replaces J by J−αK. The symbols cs, Ds, gs and asy stand for C−E_ν, Δ, γ and α, and xq is the factor x=1+(α−γ)(C−E_ν)/Δ. The overlap oq is the coefficient o^α for which φ̇+o^α·φ joins J−αK in value and slope. Its expression o^α=(α−γ)/(Δx) is taken as a premise.
-/

open Real

namespace PotentialParametersAndTheScreenedOverlap

/-- For positive Wronskians ka, kb, ja, jb and positive ε, the linearised inverse potential function 1/P = (ja + ε·jb)/(ka + ε·kb) equals γ + Δ/(E − C), where E − C = ε + ka/kb. -/
theorem inverse_potential_function_eq_constant_plus_pole (ka kb ja jb ep : ℝ) (hka : 0 < ka) (hkb : 0 < kb) (hja : 0 < ja) (hjb : 0 < jb)
    (hep : 0 < ep) :
    (ja + ep * jb) / (ka + ep * kb) = jb / kb + (ja * kb - jb * ka) / kb ^ 2 / (ep + ka / kb) := by
  field_simp
  ring

/-- Let C − E_ν, Δ, α and γ be positive, with γ ≠ α and with Δx and o^α nonzero. If x = 1 + (α − γ)(C − E_ν)/Δ and o^α = (α − γ)/(Δx), then 1/o^α = C − E_ν − Δ/(γ − α). -/
theorem inverse_screened_overlap_from_potential_parameters (cs Ds asy gs xq oq : ℝ) (hcs : 0 < cs) (hDs : 0 < Ds) (hasy : 0 < asy) (hgs : 0 < gs)
    (hne : Ds * xq ≠ 0) (hne1 : oq ≠ 0) (hne2 : gs - asy ≠ 0)
    (exq : xq = 1 + (asy - gs) * cs / Ds) (eoq : oq = (asy - gs) / (Ds * xq)) :
    1 / oq = cs - Ds / (gs - asy) := by
  subst eoq exq
  grind

end PotentialParametersAndTheScreenedOverlap
